import Mathlib

/-!
# Mixing enthalpy and amorphisation threshold of a binary alloy

Crystalline elements A and B can form a homogeneous amorphous alloy with atomic fraction x of B. Each site has z neighbours, and eAA, eBB and eAB are the enthalpies of one A–A, B–B and A–B bond. In the mean field, the neighbours of every site have the average composition, and there are z/2 bonds per atom.

For the Gibbs energy, a and b are the molar Gibbs energies of amorphous A and B, each minus that of its own crystal, and t is RT. The species mix with the ideal entropy, and the mixing enthalpy is −W·x(1 − x) per mole of atoms. The threshold is the value of W at which the alloy and the unmixed crystals have equal Gibbs energy. It is the alloy's Gibbs energy without the mixing enthalpy, measured from the crystals, divided by x(1 − x).
-/

open Real

namespace MixingEnthalpyAndAmorphisationThresholdOf

/-- The mean-field bond enthalpy per atom of the alloy, minus that of the separate amorphous elements, is z·(eAB − (eAA + eBB)/2)·x(1 − x). -/
theorem mean_field_mixing_enthalpy_per_atom (x z eAA eBB eAB : ℝ) (hx : 0 < x) (hz : 0 < z) :
    z / 2 * ((1 - x) ^ 2 * eAA + x ^ 2 * eBB + 2 * x * (1 - x) * eAB) - z / 2 * ((1 - x) * eAA + x * eBB) = z * (eAB - (eAA + eBB) / 2) * x * (1 - x) := by
  ring

/-- The threshold at composition x is the sum of a term for A, (a + t·ln(1 − x))/x, and a term for B, (b + t·ln x)/(1 − x). -/
theorem amorphisation_threshold_as_sum_of_element_terms (x a b t : ℝ) (hx : 0 < x) (ha : 0 < a) (hb : 0 < b) (ht : 0 < t) (hne : x * (1 - x) ≠ 0)
    (hne1 : 1 - x ≠ 0) :
    ((1 - x) * a + x * b + t * (x * log x + (1 - x) * log (1 - x))) / (x * (1 - x)) = (a + t * log (1 - x)) / x + (b + t * log x) / (1 - x) := by
  field_simp
  ring

end MixingEnthalpyAndAmorphisationThresholdOf
